import Mathlib

/-!
# Wedge shape and heat flow in horizontal ribbon growth

A ribbon, pulled steadily at speed VV along its melt at the melting temperature Tm, freezes on its underside. The solid has constant density rr, conductivity kk, latent heat per mass LL and specific heat cc. Its top loses heat with constant transfer coefficient hh to an ambient at Tm−dT. Conduction along the ribbon is neglected, as is, except in the Stefan number theorem, heat released by the solid's cooling.

At distance x from the tip the thickness is s; y is depth below the top. The upward heat flux is q = dT/(1/hh+s/kk), and the temperature T follows the linear profile T−Tm = −q·(s−y)/kk. Scaled variables are b = hh·s/kk, eta = hh·y/kk and xi = x/x₀, with x₀ = rr·LL·VV·kk/(hh²·dT). The latent heat balance rr·LL·VV·ds/dx = q with s(0)=0 integrates to xi = b+b²/2.
-/

open Real

namespace WedgeShapeAndHeatFlowIn

/-- For the linear temperature profile, the conducted flux kk·∂T/∂y equals the loss from the top face, which is hh times that face's excess temperature dT − q·s/kk over the ambient. -/
theorem conducted_flux_equals_surface_loss (y s hh kk dT : ℝ) (hy : 0 < y) (hs : 0 < s) (hhh : 0 < hh) (hkk : 0 < kk) (hdT : 0 < dT) :
    kk * deriv (fun y ↦ (-dT) / (1 / hh + s / kk) * (s - y) / kk) y = hh * (dT - dT / (1 / hh + s / kk) * s / kk) := by
  have hder : HasDerivAt (fun y ↦ (-dT) / (1 / hh + s / kk) * (s - y) / kk) _ y :=
    (((hasDerivAt_id' _).const_sub s).const_mul ((-dT) / (1 / hh + s / kk))).div_const kk
  rw [hder.deriv]
  field_simp
  ring

/-- The flux through the surface resistance 1/hh and the internal resistance s/kk in series equals hh·dT/(1 + b). -/
theorem flux_in_terms_of_scaled_thickness (s hh kk dT : ℝ) (hs : 0 < s) (hhh : 0 < hh) (hkk : 0 < kk) (hdT : 0 < dT) :
    dT / (1 / hh + s / kk) = hh * dT / (1 + hh * s / kk) := by
  field_simp

/-- The temperature drop q·s/kk from the freezing interface to the top face equals dT·b/(1 + b). -/
theorem temperature_drop_across_solid (s hh kk dT : ℝ) (hs : 0 < s) (hhh : 0 < hh) (hkk : 0 < kk) (hdT : 0 < dT) :
    dT / (1 / hh + s / kk) * s / kk = dT * (hh * s / kk) / (1 + hh * s / kk) := by
  field_simp

/-- For positive xi, the scaled thickness b = √(1 + 2·xi) − 1 satisfies the wedge relation b + b²/2 = xi. -/
theorem square_root_shape_solves_wedge_relation (xi : ℝ) (hxi : 0 < xi) :
    √(1 + 2 * xi) - 1 + (√(1 + 2 * xi) - 1) ^ 2 / 2 = xi := by
  grind

/-- The square of (kk/hh)·√(2x/x₀), the parabolic form of the thickness far from the tip, equals 2·kk·dT·x/(rr·LL·VV), which does not contain hh. -/
theorem parabolic_thickness_squared_independent_of_surface_cooling (x hh kk rr LL VV dT : ℝ) (hx : 0 < x) (hhh : 0 < hh) (hkk : 0 < kk) (hrr : 0 < rr)
    (hLL : 0 < LL) (hVV : 0 < VV) (hdT : 0 < dT) :
    (kk / hh) ^ 2 * 2 * x / (rr * LL * VV * kk / (hh ^ 2 * dT)) = 2 * kk * dT * x / (rr * LL * VV) := by
  field_simp

/-- At fixed scaled depth eta, the scaled cooling (Tm − T)/dT = (b − eta)/(1 + b) of the linear profile has the derivative (1 + eta)/(1 + b)² with respect to b. -/
theorem scaled_cooling_derivative_in_scaled_thickness (b eta : ℝ) (hb : 0 < b) (heta : 0 < eta) :
    deriv (fun b ↦ (b - eta) / (1 + b)) b = (1 + eta) / (1 + b) ^ 2 := by
  have hder : HasDerivAt (fun b ↦ (b - eta) / (1 + b)) _ b :=
    ((hasDerivAt_id' _).sub_const eta).fun_div ((hasDerivAt_id' _).const_add 1) (by positivity)
  rw [hder.deriv]
  ring

/-- For the linear temperature profile, ∂T/∂s at fixed depth divided by ∂T/∂y at fixed thickness equals −(1 + eta)/(1 + b). -/
theorem ratio_of_thickness_and_depth_derivatives_of_temperature (y s hh kk dT : ℝ) (hy : 0 < y) (hs : 0 < s) (hhh : 0 < hh) (hkk : 0 < kk) (hdT : 0 < dT)
    (hne : deriv (fun y ↦ (-dT) / (1 / hh + s / kk) * (s - y) / kk) y ≠ 0) :
    deriv (fun s ↦ (-dT) / (1 / hh + s / kk) * (s - y) / kk) s / deriv (fun y ↦ (-dT) / (1 / hh + s / kk) * (s - y) / kk) y = (-(1 + hh * y / kk)) / (1 + hh * s / kk) := by
  have hder1 : HasDerivAt (fun s ↦ (-dT) / (1 / hh + s / kk) * (s - y) / kk) _ s :=
    (((hasDerivAt_const _ (-dT)).fun_div (((hasDerivAt_id' _).div_const kk).const_add (1 / hh)) (by positivity)).fun_mul ((hasDerivAt_id' _).sub_const y)).div_const kk
  have hder2 : HasDerivAt (fun y ↦ (-dT) / (1 / hh + s / kk) * (s - y) / kk) _ y :=
    (((hasDerivAt_id' _).const_sub s).const_mul ((-dT) / (1 / hh + s / kk))).div_const kk
  rw [hder1.deriv, hder2.deriv]
  field_simp
  ring

/-- When the heat equation rr·cc·VV·∂T/∂x = kk·∂²T/∂y² of the moving solid is written in xi and eta, its coefficients are rr·cc·VV/x₀ and kk·(hh/kk)². Their ratio equals the Stefan number cc·dT/LL. -/
theorem scaled_heat_equation_coefficient_is_stefan_number (hh kk rr LL VV dT cc : ℝ) (hhh : 0 < hh) (hkk : 0 < kk) (hrr : 0 < rr) (hLL : 0 < LL)
    (hVV : 0 < VV) (hdT : 0 < dT) (hcc : 0 < cc) :
    rr * cc * VV / (rr * LL * VV * kk / (hh ^ 2 * dT)) / (kk * (hh / kk) ^ 2) = cc * dT / LL := by
  field_simp

end WedgeShapeAndHeatFlowIn
